import Mathlib

/-!
# Wafer bonding: gap at the edge of the adhesion zone and bending modulus along [110]

A flexible wafer bonds to a rigid flat wafer along a straight front.

For a resting front, the wafer is a thin plate of bending stiffness Ds, with no fluid pressure. A constant attractive force per unit area s0 acts over a zone of length b ahead of the front. The gap at distance ξ from the front within this zone is taken as given: h(ξ) = s0·(4bξ³ − ξ⁴)/(24·Ds).

The wafer is a (001) cubic crystal with elastic constants A11, A12, A44 (usually C₁₁, C₁₂, C₄₄). In cylindrical bending, ee is the strain along [110], the direction of advance, and the strain along the front is zero. In the cubic axes, the strain tensor then has ε_xx = ε_yy = ε_xy = ee/2. Zero stress normal to the wafer sets ε_z = −A12·ee/A11.
-/

open Real

namespace WaferBondingGapAtTheEdge

/-- At the edge of the adhesion zone, ξ = b, the gap profile s0·(4bξ³ − ξ⁴)/(24·Ds) has the value s0·b⁴/(8·Ds). -/
theorem gap_at_edge_of_adhesion_zone (b Ds s0 : ℝ) (hb : 0 < b) (hDs : 0 < Ds) (hs0 : 0 < s0) :
    s0 * (4 * b * b ^ 3 - b ^ 4) / (24 * Ds) = s0 * b ^ 4 / (8 * Ds) := by
  ring

/-- For a strain ee along [110] together with the normal strain −A12·ee/A11, the elastic energy density of the cubic crystal equals E*·ee²/2, where E* = (A11 + A12)/2 + A44 − A12²/A11. -/
theorem elastic_energy_density_for_strain_along_110 (ee A11 A12 A44 : ℝ) (hee : 0 < ee) (hA11 : 0 < A11) (hA12 : 0 < A12) (hA44 : 0 < A44) :
    A11 / 2 * (2 * (ee / 2) ^ 2 + ((-A12) * ee / A11) ^ 2) + A12 * ((ee / 2) ^ 2 + 2 * (ee / 2) * ((-A12) * ee / A11)) + A44 * ee ^ 2 / 2 = ((A11 + A12) / 2 + A44 - A12 ^ 2 / A11) * ee ^ 2 / 2 := by
  field_simp
  ring

end WaferBondingGapAtTheEdge
